import Mathlib

/-!
# Gaussian shadow wavefunction for one mode of a harmonic chain

A shadow wavefunction couples particle positions R to auxiliary positions S: Ψ(R) = φ_r(R) ∫ exp(−Cc·|R−S|²) φ_s(S) dS, with Cc > 0. For a harmonic ring of equal masses, with Gaussian factors diagonal in the normal modes, Ψ factorises over the modes.

For one mode, x is the particles' normal coordinate, sg the shadows' normal coordinate and om the angular frequency. The factors are φ_r = exp(−a·x²) and φ_s = exp(−b·sg²), and et = sg − Cc·x/(Cc + b) is the shifted shadow coordinate. Integrating out the shadow gives Ψ ∝ exp(−Aa·x²), with Aa = a + Cc·b/(Cc + b). In units ħ = m = 1 (m is the particle mass), the mode's energy expectation is Em = Aa/2 + om²/(8·Aa), taken here as a premise. The ground state has the Gaussian coefficient om/2.
-/

open Real

namespace GaussianShadowWavefunctionForOneMode

/-- For positive x, sg, b and Cc, completing the square in the shadow coordinate writes Cc·(x − sg)² + b·sg² as (Cc + b)·et² plus the shadow-independent term Cc·b·x²/(Cc + b). -/
theorem shadow_exponent_complete_square (x sg b Cc et : ℝ) (hx : 0 < x) (hsg : 0 < sg) (hb : 0 < b) (hCc : 0 < Cc)
    (eet : et = sg - Cc * x / (Cc + b)) :
    Cc * (x - sg) ^ 2 + b * sg ^ 2 = (Cc + b) * et ^ 2 + Cc * b * x ^ 2 / (Cc + b) := by
  subst eet
  field_simp
  ring

/-- For positive a, b, Cc and om, the mode energy Aa/2 + om²/(8·Aa) equals om/4 times the sum of 2·Aa/om and its reciprocal. Here 2·Aa/om is the ratio of the shadow wavefunction's Gaussian coefficient to that of the ground state. -/
theorem mode_energy_as_ratio_plus_reciprocal (a b Cc om Aa Em : ℝ) (ha : 0 < a) (hb : 0 < b) (hCc : 0 < Cc) (hom : 0 < om)
    (eAa : Aa = a + Cc * b / (Cc + b)) (eEm : Em = Aa / 2 + om ^ 2 / (8 * Aa)) :
    Em = om / 4 * (2 * Aa / om + om / (2 * Aa)) := by
  subst eEm eAa
  field_simp
  ring

end GaussianShadowWavefunctionForOneMode
